import Mathlib

/-!
# Half occupation and the DFT-1/2 gap in a scaled-orbital model

An orbital with occupation n and dimensionless inverse-length scale z is bound to a point charge. Its kinetic, attraction and Hartree energies sum to E(n,z) = n·Ts·z² − n·Vs·z + Js·n²·z/2, where Ts, Vs and Js are positive energies. Its eigenvalue is ∂E/∂n at fixed z. At the relaxed scale zn, the energy is En, written E(n), and the eigenvalue is epsn, written ε(n).

This orbital serves as a valence level with occupation ni. Adding a conduction level with occupation na and no self-interaction gives E₂(ni,na) = E(ni) + es·na + Ws·ni·na. Here es > 0 is the conduction eigenvalue when the valence level is empty, and Ws > 0 is a z-independent coupling, the electron–hole binding energy. The fundamental gap is Gsym = E₂(1,1) + E₂(0,0) − 2E₂(1,0), and the neutral excitation energy is Omsym = E₂(0,1) − E₂(1,0).
-/

open Real

namespace HalfOccupationAndTheDftGap

/-- For n > 0, the derivative of E(n,z) with respect to the scale z vanishes at zn = (Vs − Js·n/2)/(2·Ts). -/
theorem energy_stationary_at_relaxed_scale (n Ts Vs Js zn : ℝ) (hn : 0 < n) (hTs : 0 < Ts) (hVs : 0 < Vs) (hJs : 0 < Js)
    (ezn : zn = (Vs - Js * n / 2) / (2 * Ts)) :
    deriv (fun z ↦ n * (Ts * z ^ 2 - Vs * z) + Js * n ^ 2 * z / 2) zn + Vs = Vs := by
  subst ezn
  have hder : HasDerivAt (fun z ↦ n * (Ts * z ^ 2 - Vs * z) + Js * n ^ 2 * z / 2) _ ((Vs - Js * n / 2) / (2 * Ts)) :=
    (((((hasDerivAt_id' _).fun_pow 2).const_mul Ts).fun_sub ((hasDerivAt_id' _).const_mul Vs)).const_mul n).fun_add (((hasDerivAt_id' _).const_mul (Js * n ^ 2)).div_const 2)
  rw [hder.deriv]
  grind

/-- At the relaxed scale zn, the energy equals the cubic E(n) = −n·(Vs − Js·n/2)²/(4·Ts). -/
theorem relaxed_energy_is_cubic_in_occupation (n Ts Vs Js En zn : ℝ) (hn : 0 < n) (hTs : 0 < Ts) (hVs : 0 < Vs) (hJs : 0 < Js)
    (eEn : En = (-n) * (Vs - Js * n / 2) ^ 2 / (4 * Ts))
    (ezn : zn = (Vs - Js * n / 2) / (2 * Ts)) :
    n * (Ts * zn ^ 2 - Vs * zn) + Js * n ^ 2 * zn / 2 = En := by
  subst ezn eEn
  field_simp
  ring

/-- The eigenvalue, the derivative of E(n,z) with respect to n at fixed z, is Ts·z² − Vs·z + Js·n·z. -/
theorem eigenvalue_at_fixed_scale (n z Ts Vs Js : ℝ) (hn : 0 < n) (hz : 0 < z) (hTs : 0 < Ts) (hVs : 0 < Vs) (hJs : 0 < Js) :
    deriv (fun n ↦ n * (Ts * z ^ 2 - Vs * z) + Js * n ^ 2 * z / 2) n = Ts * z ^ 2 - Vs * z + Js * n * z := by
  have hder : HasDerivAt (fun n ↦ n * (Ts * z ^ 2 - Vs * z) + Js * n ^ 2 * z / 2) _ n :=
    ((hasDerivAt_id' _).mul_const (Ts * z ^ 2 - Vs * z)).fun_add (((((hasDerivAt_id' _).fun_pow 2).const_mul Js).mul_const z).div_const 2)
  rw [hder.deriv]
  ring

/-- The derivative of the relaxed energy E(n) with respect to n equals ε(n) = −(Vs − Js·n/2)(Vs − 3·Js·n/2)/(4·Ts). This is Janak's relation for the model. -/
theorem relaxed_energy_derivative_eq_eigenvalue (n Ts Vs Js epsn : ℝ) (hn : 0 < n) (hTs : 0 < Ts) (hVs : 0 < Vs) (hJs : 0 < Js)
    (eepsn : epsn = (-(Vs - Js * n / 2)) * (Vs - 3 * Js * n / 2) / (4 * Ts)) :
    deriv (fun n ↦ (-n) * (Vs - Js * n / 2) ^ 2 / (4 * Ts)) n = epsn := by
  subst eepsn
  have hder : HasDerivAt (fun n ↦ (-n) * (Vs - Js * n / 2) ^ 2 / (4 * Ts)) _ n :=
    ((hasDerivAt_id' _).fun_neg.fun_mul (((((hasDerivAt_id' _).const_mul Js).div_const 2).const_sub Vs).fun_pow 2)).div_const (4 * Ts)
  rw [hder.deriv]
  ring

/-- At half occupation, the relaxed eigenvalue is ε(1/2) = −(Vs² − Vs·Js + 3·Js²/16)/(4·Ts). -/
theorem relaxed_eigenvalue_at_half_occupation (Ts Vs Js : ℝ) (hTs : 0 < Ts) (hVs : 0 < Vs) (hJs : 0 < Js) :
    (-(Vs - Js * (1 / 2) / 2)) * (Vs - 3 * Js * (1 / 2) / 2) / (4 * Ts) = (-(Vs ^ 2 - Vs * Js + 3 * Js ^ 2 / 16)) / (4 * Ts) := by
  ring

/-- At frozen scale z, Slater's transition-state rule is exact in the model: E(1,z) − E(0,z) equals the eigenvalue at n = 1/2. -/
theorem slater_rule_exact_at_frozen_scale (z Ts Vs Js : ℝ) (hz : 0 < z) (hTs : 0 < Ts) (hVs : 0 < Vs) (hJs : 0 < Js) :
    1 * (Ts * z ^ 2 - Vs * z) + Js * 1 ^ 2 * z / 2 - (0 * (Ts * z ^ 2 - Vs * z) + Js * 0 ^ 2 * z / 2) = deriv (fun n ↦ n * (Ts * z ^ 2 - Vs * z) + Js * n ^ 2 * z / 2) (1 / 2) := by
  have hder : HasDerivAt (fun n ↦ n * (Ts * z ^ 2 - Vs * z) + Js * n ^ 2 * z / 2) _ (1 / 2) :=
    ((hasDerivAt_id' _).mul_const (Ts * z ^ 2 - Vs * z)).fun_add (((((hasDerivAt_id' _).fun_pow 2).const_mul Js).mul_const z).div_const 2)
  rw [hder.deriv]
  ring

/-- The relaxed valence eigenvalues at full and half occupation differ by ε(1) − ε(1/2) = Js·(16·Vs − 9·Js)/(64·Ts). -/
theorem valence_eigenvalue_full_minus_half_occupation (Ts Vs Js : ℝ) (hTs : 0 < Ts) (hVs : 0 < Vs) (hJs : 0 < Js) :
    (-(Vs - Js * 1 / 2)) * (Vs - 3 * Js * 1 / 2) / (4 * Ts) - (-(Vs - Js * (1 / 2) / 2)) * (Vs - 3 * Js * (1 / 2) / 2) / (4 * Ts) = Js * (16 * Vs - 9 * Js) / (64 * Ts) := by
  ring

/-- The fundamental gap equals es + Ws − E(1), where E(1) = −(Vs − Js/2)²/(4·Ts) is the relaxed energy of the filled valence level. -/
theorem fundamental_gap_closed_form (Ts Vs Js Ws es Gsym : ℝ) (hTs : 0 < Ts) (hVs : 0 < Vs) (hJs : 0 < Js) (hWs : 0 < Ws)
    (hes : 0 < es)
    (eGsym : Gsym = (-1) * (Vs - Js * 1 / 2) ^ 2 / (4 * Ts) + es * 1 + Ws * 1 * 1 + ((-0) * (Vs - Js * 0 / 2) ^ 2 / (4 * Ts) + es * 0 + Ws * 0 * 0) - 2 * ((-1) * (Vs - Js * 1 / 2) ^ 2 / (4 * Ts) + es * 0 + Ws * 1 * 0)) :
    Gsym = es + Ws - (-1) * (Vs - Js * 1 / 2) ^ 2 / (4 * Ts) := by
  subst eGsym
  ring

/-- The neutral excitation energy equals the fundamental gap minus the electron–hole binding energy Ws. -/
theorem excitation_energy_eq_gap_minus_binding_energy (Ts Vs Js Ws es Gsym Omsym : ℝ) (hTs : 0 < Ts) (hVs : 0 < Vs) (hJs : 0 < Js)
    (hWs : 0 < Ws) (hes : 0 < es)
    (eGsym : Gsym = (-1) * (Vs - Js * 1 / 2) ^ 2 / (4 * Ts) + es * 1 + Ws * 1 * 1 + ((-0) * (Vs - Js * 0 / 2) ^ 2 / (4 * Ts) + es * 0 + Ws * 0 * 0) - 2 * ((-1) * (Vs - Js * 1 / 2) ^ 2 / (4 * Ts) + es * 0 + Ws * 1 * 0))
    (eOmsym : Omsym = (-0) * (Vs - Js * 0 / 2) ^ 2 / (4 * Ts) + es * 1 + Ws * 0 * 1 - ((-1) * (Vs - Js * 1 / 2) ^ 2 / (4 * Ts) + es * 0 + Ws * 1 * 0)) :
    Omsym = Gsym - Ws := by
  subst eOmsym eGsym
  ring

/-- The DFT-1/2 gap, the ground-state conduction eigenvalue es + Ws minus the half-occupied valence eigenvalue ε(1/2), equals the fundamental gap minus Js²/(64·Ts). -/
theorem dft_half_gap_eq_fundamental_gap_minus_relaxation_term (Ts Vs Js Ws es Gsym : ℝ) (hTs : 0 < Ts) (hVs : 0 < Vs) (hJs : 0 < Js) (hWs : 0 < Ws)
    (hes : 0 < es)
    (eGsym : Gsym = (-1) * (Vs - Js * 1 / 2) ^ 2 / (4 * Ts) + es * 1 + Ws * 1 * 1 + ((-0) * (Vs - Js * 0 / 2) ^ 2 / (4 * Ts) + es * 0 + Ws * 0 * 0) - 2 * ((-1) * (Vs - Js * 1 / 2) ^ 2 / (4 * Ts) + es * 0 + Ws * 1 * 0)) :
    es + Ws - (-(Vs - Js * (1 / 2) / 2)) * (Vs - 3 * Js * (1 / 2) / 2) / (4 * Ts) = Gsym - Js ^ 2 / (64 * Ts) := by
  subst eGsym
  ring

/-- With both levels half occupied, the eigenvalue difference ∂E₂/∂na − ∂E₂/∂ni equals the neutral excitation energy minus Js²/(64·Ts). -/
theorem both_half_occupied_gap_eq_excitation_energy_minus_relaxation_term (Ts Vs Js Ws es Omsym : ℝ) (hTs : 0 < Ts) (hVs : 0 < Vs) (hJs : 0 < Js) (hWs : 0 < Ws)
    (hes : 0 < es)
    (eOmsym : Omsym = (-0) * (Vs - Js * 0 / 2) ^ 2 / (4 * Ts) + es * 1 + Ws * 0 * 1 - ((-1) * (Vs - Js * 1 / 2) ^ 2 / (4 * Ts) + es * 0 + Ws * 1 * 0)) :
    deriv (fun na ↦ (-(1 - 1 / 2)) * (Vs - Js * (1 - 1 / 2) / 2) ^ 2 / (4 * Ts) + es * na + Ws * (1 - 1 / 2) * na) (1 / 2) - deriv (fun ni ↦ (-ni) * (Vs - Js * ni / 2) ^ 2 / (4 * Ts) + es * (1 / 2) + Ws * ni * (1 / 2)) (1 - 1 / 2) = Omsym - Js ^ 2 / (64 * Ts) := by
  subst eOmsym
  have hder1 : HasDerivAt (fun na ↦ (-(1 - 1 / 2)) * (Vs - Js * (1 - 1 / 2) / 2) ^ 2 / (4 * Ts) + es * na + Ws * (1 - 1 / 2) * na) _ (1 / 2) :=
    (((hasDerivAt_id' _).const_mul es).const_add ((-(1 - 1 / 2)) * (Vs - Js * (1 - 1 / 2) / 2) ^ 2 / (4 * Ts))).fun_add ((hasDerivAt_id' _).const_mul (Ws * (1 - 1 / 2)))
  have hder2 : HasDerivAt (fun ni ↦ (-ni) * (Vs - Js * ni / 2) ^ 2 / (4 * Ts) + es * (1 / 2) + Ws * ni * (1 / 2)) _ (1 - 1 / 2) :=
    ((((hasDerivAt_id' _).fun_neg.fun_mul (((((hasDerivAt_id' _).const_mul Js).div_const 2).const_sub Vs).fun_pow 2)).div_const (4 * Ts)).add_const (es * (1 / 2))).fun_add (((hasDerivAt_id' _).const_mul Ws).mul_const (1 / 2))
  rw [hder1.deriv, hder2.deriv]
  ring

end HalfOccupationAndTheDftGap
